import Mathlib

/-!
# Wall slip in gas flow through a thin annular gap

Gas leaks along the thin gap between a straight stem and the bore around it. The flow is steady and laminar with constant viscosity, inertia is neglected, and each narrow strip of the gap is treated as a plane slot. The gas slips at both walls.

The coordinate y runs across the gap from the stem (y = 0) to the bore (y = g), where g is the local gap height. G is the pressure drop per unit length along the stem, G = −dp/dz, vis is the dynamic viscosity and ell is the slip length. All four are positive. The axial velocity profile considered is u(y) = G/(2·vis) · (y(g − y) + ell·g).
-/

open Real

namespace WallSlipInGasFlowThrough

/-- At the stem wall, y = 0, the axial velocity u equals the slip length times the derivative du/dy. -/
theorem velocity_profile_satisfies_slip_condition_at_stem (g G vis ell : ℝ) (hg : 0 < g) (hG : 0 < G) (hvis : 0 < vis) (hell : 0 < ell) :
    G / (2 * vis) * (0 * (g - 0) + ell * g) = ell * deriv (fun y ↦ G / (2 * vis) * (y * (g - y) + ell * g)) 0 := by
  have hder : HasDerivAt (fun y ↦ G / (2 * vis) * (y * (g - y) + ell * g)) _ 0 :=
    (((hasDerivAt_id' _).fun_mul ((hasDerivAt_id' _).const_sub g)).add_const (ell * g)).const_mul (G / (2 * vis))
  rw [hder.deriv]
  ring

/-- At the bore wall, y = g, the axial velocity u equals minus the slip length times the derivative du/dy. -/
theorem velocity_profile_satisfies_slip_condition_at_bore (g G vis ell : ℝ) (hg : 0 < g) (hG : 0 < G) (hvis : 0 < vis) (hell : 0 < ell) :
    G / (2 * vis) * (g * (g - g) + ell * g) = (-ell) * deriv (fun y ↦ G / (2 * vis) * (y * (g - y) + ell * g)) g := by
  have hder : HasDerivAt (fun y ↦ G / (2 * vis) * (y * (g - y) + ell * g)) _ g :=
    (((hasDerivAt_id' _).fun_mul ((hasDerivAt_id' _).const_sub g)).add_const (ell * g)).const_mul (G / (2 * vis))
  rw [hder.deriv]
  ring

end WallSlipInGasFlowThrough
